import Mathlib

/-!
# Pair condensation and correlated ligand activation in a cluster resist

In a metal-oxide cluster resist, exposure activates ligand sites, which then condense in pairs and link the clusters into a gel. The concentration a of activated sites follows da/dt = −k·a², where k is the rate constant, t the time and A0 the concentration at t = 0.

Each cluster has fs equivalent ligand sites. Partners are drawn at random, finite molecules contain no closed loops, and condensation is complete at the gel point. The critical activation is the probability p that a site is activated at the gel point. The correlation coefficient rho, taken at the gel dose, is defined by P₂ = p² + rho·p·(1 − p), where P₂ is the probability that two given sites of one cluster are both activated.
-/

open Real

namespace PairCondensationAndCorrelatedLigandActivation

/-- The concentration of activated sites a(t) = A0/(1 + k·A0·t) satisfies the rate law da/dt = −k·a². -/
theorem activated_site_concentration_satisfies_second_order_rate_law (k t A0 : ℝ) (hk : 0 < k) (ht : 0 < t) (hA0 : 0 < A0) :
    deriv (fun t ↦ A0 / (1 + k * A0 * t)) t = (-k) * (A0 / (1 + k * A0 * t)) ^ 2 := by
  have hder : HasDerivAt (fun t ↦ A0 / (1 + k * A0 * t)) _ t :=
    (hasDerivAt_const _ A0).fun_div (((hasDerivAt_id' _).const_mul (k * A0)).const_add 1) (by positivity)
  rw [hder.deriv]
  field_simp
  ring

/-- If the fraction 1/(1 + k·A0·t) of the activated sites remains, the converted fraction is k·A0·t/(1 + k·A0·t). -/
theorem converted_fraction_from_remaining_fraction (k t A0 : ℝ) (hk : 0 < k) (ht : 0 < t) (hA0 : 0 < A0) :
    1 - 1 / (1 + k * A0 * t) = k * A0 * t / (1 + k * A0 * t) := by
  field_simp
  ring

/-- If correlation changes the critical activation from p₀ = 1/(fs − 1) to (p₀ − rho)/(1 − rho), its relative shift is −(fs − 2)·rho/(1 − rho). -/
theorem relative_shift_of_critical_activation_by_correlation (rho fs : ℝ) (hrho : 0 < rho) (hfs : 0 < fs) (hne : 1 - rho ≠ 0) (hne1 : fs - 1 ≠ 0) :
    ((1 / (fs - 1) - rho) / (1 - rho) - 1 / (fs - 1)) * (fs - 1) = (-(fs - 2)) * rho / (1 - rho) := by
  field_simp
  ring

end PairCondensationAndCorrelatedLigandActivation
